import Mathlib

/-!
# Pitch, power and bandwidth per area of vertical links between stacked dies

Two stacked dies exchange data through vertical links, one per square cell of side pp (the pitch). Each link carries at most bit rate Bs and dissipates energy Es per bit, plus standby power Pz where stated; qs and qk are allowed link powers per area.

A link with capacitance Cs, swing Vs, supply voltage Vd and fixed energy Ef per bit averages Ef + Cs·Vd·Vs/4 per random bit. With capacitance Cz + cA·pp² (Cz fixed, cA per cell area), this becomes Ez + kap·pp², where Ez = Ef + Cz·Vd·Vs/4 and kap = cA·Vd·Vs/4. Here dq = qk − kap·Bs, and pc is the crossover pitch between pitch-limited and power-limited operation.

A steady heat flux, named flux, crosses a slab of thickness ls and thermal conductivity ks to a coolant with heat transfer coefficient hs; z is the distance from the source plane.
-/

open Real

namespace PitchPowerAndBandwidthPerArea

/-- The geometric bound Bs/pp² on the bandwidth per area has logarithmic slope −2 with respect to the pitch. -/
theorem geometric_bound_log_slope_eq_neg_two (Bs pp : ℝ) (hBs : 0 < Bs) (hpp : 0 < pp) :
    pp * deriv (fun pp ↦ log (Bs / pp ^ 2)) pp = -2 := by
  have hder : HasDerivAt (fun pp ↦ log (Bs / pp ^ 2)) _ pp :=
    ((hasDerivAt_const _ Bs).fun_div ((hasDerivAt_id' _).fun_pow 2) (by positivity)).log (by positivity)
  rw [hder.deriv]
  field_simp
  ring

/-- At fixed supply voltage, twice the energy per bit at half swing exceeds the energy per bit at full swing by exactly the fixed energy Ef. -/
theorem twice_half_swing_energy_exceeds_full_swing_by_fixed_energy (Cs Vs Vd Ef : ℝ) (hCs : 0 < Cs) (hVs : 0 < Vs) (hVd : 0 < Vd) (hEf : 0 < Ef) :
    2 * (Ef + Cs * Vd * (Vs / 2) / 4) - (Ef + Cs * Vd * Vs / 4) = Ef := by
  ring

/-- The temperature rise above the coolant, flux·(1/hs + (ls − z)/ks), satisfies Fourier's law: −ks times its derivative with respect to z equals the heat flux. -/
theorem slab_temperature_profile_satisfies_fourier_law (z ls ks hs flux : ℝ) (hz : 0 < z) (hls : 0 < ls) (hks : 0 < ks) (hhs : 0 < hs)
    (hflux : 0 < flux) :
    (-ks) * deriv (fun z ↦ flux * (1 / hs + (ls - z) / ks)) z = flux := by
  have hder : HasDerivAt (fun z ↦ flux * (1 / hs + (ls - z) / ks)) _ z :=
    ((((hasDerivAt_id' _).const_sub ls).div_const ks).const_add (1 / hs)).const_mul flux
  rw [hder.deriv]
  field_simp

/-- At the cooled face z = ls, the temperature rise given by this profile, multiplied by the heat transfer coefficient hs, equals the heat flux. -/
theorem slab_temperature_profile_satisfies_cooling_condition (ls ks hs flux : ℝ) (hls : 0 < ls) (hks : 0 < ks) (hhs : 0 < hs) (hflux : 0 < flux) :
    hs * (flux * (1 / hs + (ls - ls) / ks)) = flux := by
  field_simp
  ring

/-- With capacitance Cz + cA·pp², the energy per bit is the sum of a pitch-independent part Ef + Cz·Vd·Vs/4 and a part (cA·Vd·Vs/4)·pp² proportional to the cell area. -/
theorem energy_per_bit_splits_into_fixed_and_area_terms (pp Vs Vd Ef Cz cA : ℝ) (hpp : 0 < pp) (hVs : 0 < Vs) (hVd : 0 < Vd) (hEf : 0 < Ef)
    (hCz : 0 < Cz) (hcA : 0 < cA) :
    Ef + (Cz + cA * pp ^ 2) * Vd * Vs / 4 = Ef + Cz * Vd * Vs / 4 + cA * Vd * Vs / 4 * pp ^ 2 := by
  ring

/-- Let the energy per bit be Ez + kap·pp² and let the allowance qk exceed kap·Bs. At the pitch pc = √(Ez·Bs/(qk − kap·Bs)), the power per area of links running at full rate equals qk. -/
theorem full_rate_power_density_eq_allowance_at_crossover (Bs Ez kap dq qk pc : ℝ) (hBs : 0 < Bs) (hEz : 0 < Ez) (hkap : 0 < kap) (hdq : 0 < dq)
    (hne : qk - kap * Bs ≠ 0) (hne1 : pc ^ 2 ≠ 0) (eqk : qk = kap * Bs + dq)
    (epc : pc = √(Ez * Bs / (qk - kap * Bs))) :
    (Ez + kap * pc ^ 2) * Bs / pc ^ 2 = qk := by
  subst epc eqk
  grind

/-- The allowance qs divided by Es + Pz/Bs, the energy per bit at full rate including standby power, equals qs·Bs/(Es·Bs + Pz), the expression for the peak bandwidth per area with all links powered. -/
theorem allowance_over_effective_bit_energy_eq_standby_peak (Es Bs qs Pz : ℝ) (hEs : 0 < Es) (hBs : 0 < Bs) (hqs : 0 < qs) (hPz : 0 < Pz) :
    qs / (Es + Pz / Bs) = qs * Bs / (Es * Bs + Pz) := by
  field_simp

end PitchPowerAndBandwidthPerArea
